import Mathlib

/-!
# Gold mass fraction in a solder joint made from a ball and printed paste

A solder joint is made from a ball and printed paste on a gold-plated pad. The gold layer dissolves wholly in the molten solder. Ball and paste metal have the same density, and the flux, which is everything in the paste that is not metal, does not become part of the solder.

gg and ss are the densities of gold and solder, aa is the pad area that carries gold, tt the thickness of the gold layer, and vv the volume of the solder metal before it takes up gold from the pad. ww is the set limit for the average gold mass fraction of the joint, and wz the gold mass fraction of the solder at the start, which is zero unless wz appears. rr is the ratio of a layer's thickness to the thickness that gives exactly ww. uu is the volume of wet paste divided by the ball volume, and ff the metal volume fraction of the paste.
-/

open Real

namespace GoldMassFractionInASolder

/-- The derivative of the joint's average gold mass fraction with respect to the thickness tt of the gold layer is gg·aa·ss·vv / (gg·aa·tt + ss·vv)². -/
theorem deriv_gold_mass_fraction_wrt_thickness (gg ss aa vv tt : ℝ) (hgg : 0 < gg) (hss : 0 < ss) (haa : 0 < aa) (hvv : 0 < vv)
    (htt : 0 < tt) :
    deriv (fun tt ↦ gg * aa * tt / (gg * aa * tt + ss * vv)) tt = gg * aa * ss * vv / (gg * aa * tt + ss * vv) ^ 2 := by
  have hder : HasDerivAt (fun tt ↦ gg * aa * tt / (gg * aa * tt + ss * vv)) _ tt :=
    ((hasDerivAt_id' _).const_mul (gg * aa)).fun_div (((hasDerivAt_id' _).const_mul (gg * aa)).add_const (ss * vv)) (by positivity)
  rw [hder.deriv]
  ring

/-- A gold layer of thickness ww·ss·vv / ((1 − ww)·gg·aa) gives the joint an average gold mass fraction of exactly ww. -/
theorem gold_mass_fraction_at_limit_thickness (ww gg ss aa vv : ℝ) (hww : 0 < ww) (hgg : 0 < gg) (hss : 0 < ss) (haa : 0 < aa)
    (hvv : 0 < vv) (hne : gg * aa * (ww * ss * vv / ((1 - ww) * gg * aa)) + ss * vv ≠ 0)
    (hne1 : (1 - ww) * gg * aa ≠ 0) :
    gg * aa * (ww * ss * vv / ((1 - ww) * gg * aa)) / (gg * aa * (ww * ss * vv / ((1 - ww) * gg * aa)) + ss * vv) = ww := by
  grind

/-- A gold layer rr times as thick as the one that gives the gold mass fraction ww leads to an average gold mass fraction of rr·ww / (1 − ww + rr·ww). -/
theorem gold_mass_fraction_at_multiple_of_limit_thickness (ww gg ss aa vv rr : ℝ) (hww : 0 < ww) (hgg : 0 < gg) (hss : 0 < ss) (haa : 0 < aa)
    (hvv : 0 < vv) (hrr : 0 < rr)
    (hne : gg * aa * (rr * ww * ss * vv / ((1 - ww) * gg * aa)) + ss * vv ≠ 0)
    (hne1 : (1 - ww) * gg * aa ≠ 0) (hne2 : 1 - ww + rr * ww ≠ 0) :
    gg * aa * (rr * ww * ss * vv / ((1 - ww) * gg * aa)) / (gg * aa * (rr * ww * ss * vv / ((1 - ww) * gg * aa)) + ss * vv) = rr * ww / (1 - ww + rr * ww) := by
  grind

/-- The volume of ball and wet paste together, divided by the volume of the metal in both, is (1 + uu) / (1 + ff·uu). Its derivative with respect to uu, at fixed ff, is (1 − ff) / (1 + ff·uu)². -/
theorem deriv_volume_ratio_wrt_paste_to_ball_ratio (uu ff : ℝ) (huu : 0 < uu) (hff : 0 < ff) :
    deriv (fun uu ↦ (1 + uu) / (1 + ff * uu)) uu = (1 - ff) / (1 + ff * uu) ^ 2 := by
  have hder : HasDerivAt (fun uu ↦ (1 + uu) / (1 + ff * uu)) _ uu :=
    ((hasDerivAt_id' _).const_add 1).fun_div (((hasDerivAt_id' _).const_mul ff).const_add 1) (by positivity)
  rw [hder.deriv]
  ring

/-- If the solder starts with the gold mass fraction wz, a gold layer of thickness (ww − wz)·ss·vv / ((1 − ww)·gg·aa) brings the joint's average gold mass fraction to exactly ww. -/
theorem gold_mass_fraction_at_limit_thickness_with_initial_gold (ww wz gg ss aa vv : ℝ) (hww : 0 < ww) (hwz : 0 < wz) (hgg : 0 < gg) (hss : 0 < ss)
    (haa : 0 < aa) (hvv : 0 < vv)
    (hne : ss * vv + gg * aa * ((ww - wz) * ss * vv / ((1 - ww) * gg * aa)) ≠ 0)
    (hne1 : (1 - ww) * gg * aa ≠ 0) :
    (wz * ss * vv + gg * aa * ((ww - wz) * ss * vv / ((1 - ww) * gg * aa))) / (ss * vv + gg * aa * ((ww - wz) * ss * vv / ((1 - ww) * gg * aa))) = ww := by
  grind

end GoldMassFractionInASolder
